import Mathlib

/-!
# Ortho and para D₂: temperature derivatives with two rotational levels per species

D₂ is treated as a dilute ideal gas of rigid rotors with Boltzmann statistics. Its ortho (even J) and para (odd J) species interconvert, so their equilibrium fractions are proportional to their internal partition functions. Two levels per species are kept: ortho J = 0 and 2, with degeneracies 6 and 30, and para J = 1 and 3, with degeneracies 9 and 21, nuclear spin included.

Here t is the temperature. All energies are measured from J = 0 and divided by Boltzmann's constant k. The energies of J = 2, 1 and 3 are a, b and d respectively. For a rotor with rotational temperature θ they equal 6θ, 2θ and 12θ; the theorems assume only that they are positive. q1 and q2 are the ortho and para partition functions, and U1 and U2 the ortho and para mean rotational energies per molecule, divided by k.
-/

open Real

namespace OrthoAndParaDTemperatureDerivatives

/-- The temperature derivative of the logarithm of the para partition function equals U2/t², the mean para energy over the squared temperature. -/
theorem deriv_log_para_partition_function (t b d q2 U2 : ℝ) (ht : 0 < t) (hb : 0 < b) (hd : 0 < d)
    (eq2 : q2 = 9 * exp ((-b) / t) + 21 * exp ((-d) / t))
    (eU2 : U2 = (9 * b * exp ((-b) / t) + 21 * d * exp ((-d) / t)) / q2) :
    deriv (fun t ↦ log (9 * exp ((-b) / t) + 21 * exp ((-d) / t))) t = U2 / t ^ 2 := by
  subst eU2 eq2
  have hder : HasDerivAt (fun t ↦ log (9 * exp ((-b) / t) + 21 * exp ((-d) / t))) _ t :=
    ((((hasDerivAt_const _ (-b)).fun_div (hasDerivAt_id' _) (by positivity)).exp.const_mul 9).fun_add (((hasDerivAt_const _ (-d)).fun_div (hasDerivAt_id' _) (by positivity)).exp.const_mul 21)).log (by positivity)
  rw [hder.deriv]
  ring

/-- The temperature derivative of U2, which is the rotational heat capacity per para molecule in units of k, equals the Boltzmann-weighted variance of the two para level energies divided by t². -/
theorem para_heat_capacity_eq_energy_variance_div_temp_sq (t b d q2 U2 : ℝ) (ht : 0 < t) (hb : 0 < b) (hd : 0 < d)
    (eq2 : q2 = 9 * exp ((-b) / t) + 21 * exp ((-d) / t))
    (eU2 : U2 = (9 * b * exp ((-b) / t) + 21 * d * exp ((-d) / t)) / q2) :
    deriv (fun t ↦ (9 * b * exp ((-b) / t) + 21 * d * exp ((-d) / t)) / (9 * exp ((-b) / t) + 21 * exp ((-d) / t))) t = (9 * exp ((-b) / t) * (b - U2) ^ 2 + 21 * exp ((-d) / t) * (d - U2) ^ 2) / (q2 * t ^ 2) := by
  subst eU2 eq2
  have hder : HasDerivAt (fun t ↦ (9 * b * exp ((-b) / t) + 21 * d * exp ((-d) / t)) / (9 * exp ((-b) / t) + 21 * exp ((-d) / t))) _ t :=
    ((((hasDerivAt_const _ (-b)).fun_div (hasDerivAt_id' _) (by positivity)).exp.const_mul (9 * b)).fun_add (((hasDerivAt_const _ (-d)).fun_div (hasDerivAt_id' _) (by positivity)).exp.const_mul (21 * d))).fun_div ((((hasDerivAt_const _ (-b)).fun_div (hasDerivAt_id' _) (by positivity)).exp.const_mul 9).fun_add (((hasDerivAt_const _ (-d)).fun_div (hasDerivAt_id' _) (by positivity)).exp.const_mul 21)) (by positivity)
  rw [hder.deriv]
  field_simp
  ring

/-- The logarithm of the equilibrium ortho-to-para ratio q1/q2 has temperature derivative (U1 − U2)/t². This is the van 't Hoff law for the four levels kept. -/
theorem van_t_hoff_ortho_para_ratio (t a b d q1 U1 q2 U2 : ℝ) (ht : 0 < t) (ha : 0 < a) (hb : 0 < b) (hd : 0 < d)
    (eq1 : q1 = 6 + 30 * exp ((-a) / t)) (eU1 : U1 = 30 * a * exp ((-a) / t) / q1)
    (eq2 : q2 = 9 * exp ((-b) / t) + 21 * exp ((-d) / t))
    (eU2 : U2 = (9 * b * exp ((-b) / t) + 21 * d * exp ((-d) / t)) / q2) :
    deriv (fun t ↦ log ((6 + 30 * exp ((-a) / t)) / (9 * exp ((-b) / t) + 21 * exp ((-d) / t)))) t = (U1 - U2) / t ^ 2 := by
  subst eU2 eq2 eU1 eq1
  have hder : HasDerivAt (fun t ↦ log ((6 + 30 * exp ((-a) / t)) / (9 * exp ((-b) / t) + 21 * exp ((-d) / t)))) _ t :=
    (((((hasDerivAt_const _ (-a)).fun_div (hasDerivAt_id' _) (by positivity)).exp.const_mul 30).const_add 6).fun_div ((((hasDerivAt_const _ (-b)).fun_div (hasDerivAt_id' _) (by positivity)).exp.const_mul 9).fun_add (((hasDerivAt_const _ (-d)).fun_div (hasDerivAt_id' _) (by positivity)).exp.const_mul 21)) (by positivity)).log (by positivity)
  rw [hder.deriv]
  field_simp
  ring

/-- The temperature derivative of the equilibrium para fraction q2/(q1 + q2) equals the product of the ortho and para fractions times (U2 − U1)/t². -/
theorem deriv_equilibrium_para_fraction (t a b d q1 U1 q2 U2 : ℝ) (ht : 0 < t) (ha : 0 < a) (hb : 0 < b) (hd : 0 < d)
    (eq1 : q1 = 6 + 30 * exp ((-a) / t)) (eU1 : U1 = 30 * a * exp ((-a) / t) / q1)
    (eq2 : q2 = 9 * exp ((-b) / t) + 21 * exp ((-d) / t))
    (eU2 : U2 = (9 * b * exp ((-b) / t) + 21 * d * exp ((-d) / t)) / q2) :
    deriv (fun t ↦ (9 * exp ((-b) / t) + 21 * exp ((-d) / t)) / (6 + 30 * exp ((-a) / t) + (9 * exp ((-b) / t) + 21 * exp ((-d) / t)))) t = q1 * q2 / (q1 + q2) ^ 2 * (U2 - U1) / t ^ 2 := by
  subst eU2 eq2 eU1 eq1
  have hder : HasDerivAt (fun t ↦ (9 * exp ((-b) / t) + 21 * exp ((-d) / t)) / (6 + 30 * exp ((-a) / t) + (9 * exp ((-b) / t) + 21 * exp ((-d) / t)))) _ t :=
    ((((hasDerivAt_const _ (-b)).fun_div (hasDerivAt_id' _) (by positivity)).exp.const_mul 9).fun_add (((hasDerivAt_const _ (-d)).fun_div (hasDerivAt_id' _) (by positivity)).exp.const_mul 21)).fun_div (((((hasDerivAt_const _ (-a)).fun_div (hasDerivAt_id' _) (by positivity)).exp.const_mul 30).const_add 6).fun_add ((((hasDerivAt_const _ (-b)).fun_div (hasDerivAt_id' _) (by positivity)).exp.const_mul 9).fun_add (((hasDerivAt_const _ (-d)).fun_div (hasDerivAt_id' _) (by positivity)).exp.const_mul 21))) (by positivity)
  rw [hder.deriv]
  field_simp
  ring

end OrthoAndParaDTemperatureDerivatives
